import Mathlib

/-!
# The e_g pair of d functions under a threefold rotation

A Ti atom sits at the origin of a TiO₆ octahedron, with the oxygen atoms on the coordinate axes. The real numbers x, y, z are the Cartesian coordinates of a point. The two Ti 3d functions of type e_g are a common radial factor times the polynomials

q_u = z² − (x² + y²)/2,
q_v = (√3/2)(x² − y²).

The threefold rotation of the octahedron considered here replaces x, y, z by y, z, x and leaves the radial factor unchanged. It therefore turns q_u into x² − (y² + z²)/2 and q_v into (√3/2)(y² − z²). The theorems are polynomial identities that write these rotated polynomials as linear combinations of q_u and q_v.
-/

open Real

namespace TheEGPairOfD

/-- The rotated q_u, namely x² − (y² + z²)/2, equals −(1/2) q_u + (√3/2) q_v. -/
theorem rotated_q_u_as_eg_combination (x y z : ℝ) :
    x ^ 2 - (y ^ 2 + z ^ 2) / 2 = (-(z ^ 2 - (x ^ 2 + y ^ 2) / 2)) / 2 + √3 / 2 * (√3 / 2) * (x ^ 2 - y ^ 2) := by
  field_simp
  rw [Real.sq_sqrt (by positivity)]
  ring

/-- The rotated q_v, namely (√3/2)(y² − z²), equals −(√3/2) q_u − (1/2) q_v. -/
theorem rotated_q_v_as_eg_combination (x y z : ℝ) :
    √3 / 2 * (y ^ 2 - z ^ 2) = (-(√3 / 2)) * (z ^ 2 - (x ^ 2 + y ^ 2) / 2) - √3 / 2 * (x ^ 2 - y ^ 2) / 2 := by
  ring

end TheEGPairOfD
